import Mathlib

/-!
# Local-field factors in the Pockels response of a poled chromophore glass

A glass of polar chromophores, oriented by a poling field and then frozen, is modulated by an electric field parallel to the poling axis. The optical field E lies along the same axis. The local optical field F obeys the Lorentz relation F = E + P/(3ε₀), with polarization amplitude P = ε₀(a + b)F. The relative permittivity along the axis is then 1 + (a + b)/(1 − (a + b)/3).

Here a = Nα/ε₀, with number density N and linear polarizability α at the optical frequency. The modulation enters through b = 2NβAF₀/ε₀, with hyperpolarizability β (nonlinear dipole βF² along the molecular axis), A the mean of cos³θ for molecular axes at angle θ to the poling axis, and F₀ the local modulating field. The symbol nsq is the squared refractive index n² without modulation, that is, the permittivity at b = 0.
-/

open Real

namespace LocalFieldFactorsInThePockels

/-- The optical local-field factor 1/(1 − a/3) of the unmodulated glass equals (n² + 2)/3. -/
theorem local_field_factor_eq_nsq_add_two_div_three (a nsq : ℝ) (ha : 0 < a) (hne : 1 - a / 3 ≠ 0) (ensq : nsq = 1 + a / (1 - a / 3)) :
    (nsq + 2) / 3 = 1 / (1 - a / 3) := by
  subst ensq
  grind

/-- The derivative of the relative permittivity with respect to b, at b = 0, is the square of the optical local-field factor (n² + 2)/3. -/
theorem deriv_permittivity_eq_local_field_factor_sq (a nsq : ℝ) (ha : 0 < a) (hne : 1 - a / 3 ≠ 0) (hne1 : 1 - (a + 0) / 3 ≠ 0)
    (ensq : nsq = 1 + a / (1 - a / 3)) :
    deriv (fun b ↦ 1 + (a + b) / (1 - (a + b) / 3)) 0 = ((nsq + 2) / 3) ^ 2 := by
  subst ensq
  have hder : HasDerivAt (fun b ↦ 1 + (a + b) / (1 - (a + b) / 3)) _ 0 :=
    (((hasDerivAt_id' _).const_add a).fun_div ((((hasDerivAt_id' _).const_add a).div_const 3).const_sub 1) (by positivity)).const_add 1
  rw [hder.deriv]
  grind

/-- The derivative of the inverse relative permittivity with respect to b, at b = 0, is minus the square of the local-field factor (n² + 2)/3, divided by n⁴. -/
theorem deriv_inverse_permittivity_eq_neg_local_field_factor_sq_div (a nsq : ℝ) (ha : 0 < a) (hne : 1 - a / 3 ≠ 0)
    (hne1 : 1 + (a + 0) / (1 - (a + 0) / 3) ≠ 0) (hne2 : 1 - (a + 0) / 3 ≠ 0)
    (hne3 : nsq ^ 2 ≠ 0) (ensq : nsq = 1 + a / (1 - a / 3)) :
    deriv (fun b ↦ 1 / (1 + (a + b) / (1 - (a + b) / 3))) 0 = (-((nsq + 2) / 3) ^ 2) / nsq ^ 2 := by
  subst ensq
  have hder : HasDerivAt (fun b ↦ 1 / (1 + (a + b) / (1 - (a + b) / 3))) _ 0 :=
    (hasDerivAt_const _ 1).fun_div ((((hasDerivAt_id' _).const_add a).fun_div ((((hasDerivAt_id' _).const_add a).div_const 3).const_sub 1) (by positivity)).const_add 1) (by positivity)
  rw [hder.deriv]
  grind

end LocalFieldFactorsInThePockels
